import Mathlib

/-!
# Precursor uptake in a spherical cavity with a flat window

A cavity bounded by part of a sphere and one flat window takes up precursor from an equilibrium gas at constant temperature and pressure. Molecules fly without collisions and react irreversibly with probability s·u per impact; otherwise they leave the wall at once by the cosine law. Here u is the free fraction of the saturation uptake, and s is the bare-wall reaction probability. The fluxes are quasi-steady, and the wall is bare at the start.

Rr is the curved wall area divided by the flat window area. In the first theorem, b is the reaction probability s·u. In the second, b = s·(Rr − 1), and −log u + b·(1 − u) is the scaled pulse time s·J₀·t/N₀, with J₀ the molecules entering per window area and time, t the time since the start and N₀ the saturation uptake per wall area.
-/

open Real

namespace PrecursorUptakeInASphericalCavity

/-- The fractions of the entering molecules that react and that escape through the window add up to one. -/
theorem reacting_and_escaping_fractions_sum_to_one (b Rr : ℝ) (hb : 0 < b) (hRr : 0 < Rr) (hne : 1 + b * (Rr - 1) ≠ 0) :
    (b * Rr + 1 - b) / (1 + b * (Rr - 1)) = 1 := by
  field_simp
  ring

/-- The derivative of the scaled pulse time with respect to the free fraction u is −(1 + b·u)/u. -/
theorem deriv_scaled_pulse_time_wrt_free_fraction (u b : ℝ) (hu : 0 < u) (hb : 0 < b) :
    deriv (fun u ↦ (-log u) + b * (1 - u)) u = (-(1 + b * u)) / u := by
  have hder : HasDerivAt (fun u ↦ (-log u) + b * (1 - u)) _ u :=
    ((hasDerivAt_id' _).log (by positivity)).fun_neg.fun_add (((hasDerivAt_id' _).const_sub 1).const_mul b)
  rw [hder.deriv]
  field_simp
  ring

end PrecursorUptakeInASphericalCavity
